import Mathlib

/-!
# Base transit time of an npn transistor with a flat–exponential–flat profile: the cost of a wrong flat width

Electrons cross an npn transistor's neutral base, of width Wb, by steady, one-dimensional, isothermal drift and diffusion with constant diffusivity Dₙ. Assume Boltzmann statistics, fully ionised acceptors, low injection, no recombination, a flat hole quasi-Fermi level and an absorbing collector edge. The equilibrium electron density n₀ varies by at most a factor r > 1, and sg = ln r.

Consider profiles with a flat part of width aa < Wb/2 at each edge, between which n₀ rises exponentially towards the collector by the factor r, with e-folding length ll = (Wb−2·aa)/sg. Their transit time τ obeys

Dₙτ = aa² + 2·aa·ll + (sg−1)·ll² + (aa−ll)²·exp(−sg).

The minimum over all allowed profiles is Dₙτ_min = Wb²/(2+sg), reached at flat width λ = Wb/(2+sg). The theorems take these expressions as given and relate them algebraically.
-/

open Real

namespace BaseTransitTimeOfAnNpn

/-- With the base width written as 2·aa + sg·ll, the difference Dₙτ − Dₙτ_min factors as (aa − ll)²·[(sg − 2)/(sg + 2) + exp(−sg)]. -/
theorem transit_time_excess_factorization (sg aa ll : ℝ) (hsg : 0 < sg) (haa : 0 < aa) (hll : 0 < ll) :
    aa ^ 2 + 2 * aa * ll + (sg - 1) * ll ^ 2 + (aa - ll) ^ 2 * exp (-sg) - (2 * aa + sg * ll) ^ 2 / (sg + 2) = (aa - ll) ^ 2 * ((sg - 2) / (sg + 2) + exp (-sg)) := by
  field_simp
  ring

/-- The flat width aa minus the e-folding length (Wb − 2·aa)/sg of the graded part equals (sg + 2)/sg times the deviation aa − λ of the flat width from λ = Wb/(2 + sg). -/
theorem flat_width_minus_efolding_length_eq_scaled_deviation (Wb sg aa : ℝ) (hWb : 0 < Wb) (hsg : 0 < sg) (haa : 0 < aa) :
    aa - (Wb - 2 * aa) / sg = (sg + 2) * (aa - Wb / (2 + sg)) / sg := by
  field_simp
  ring

/-- For given Wb and sg, the expression for Dₙτ is quadratic in the flat width aa. It equals Dₙτ_min·[1 + ε·(1 − aa/λ)²], where ε = (sg − 2 + (sg + 2)·exp(−sg))/sg² and λ = Wb/(2 + sg). -/
theorem transit_time_quadratic_in_flat_width (Wb sg aa : ℝ) (hWb : 0 < Wb) (hsg : 0 < sg) (haa : 0 < aa) :
    aa ^ 2 + 2 * aa * ((Wb - 2 * aa) / sg) + (sg - 1) * ((Wb - 2 * aa) / sg) ^ 2 + (aa - (Wb - 2 * aa) / sg) ^ 2 * exp (-sg) = Wb ^ 2 / (2 + sg) * (1 + (sg - 2 + (sg + 2) * exp (-sg)) / sg ^ 2 * (1 - aa * (2 + sg) / Wb) ^ 2) := by
  field_simp
  ring

end BaseTransitTimeOfAnNpn
